import Mathlib

/-!
# Diffusion-limited growth of a Ni₂Si layer at constant temperature and in a linear ramp

A planar Ni₂Si layer of thickness x grows between nickel and silicon by quasi-steady nickel diffusion, so dx/dt = K/(2x), with t the time. The rate constant is K = Om·Dd·dc, where Om is the volume per formula unit, Dd the diffusivity, and dc the drop in mobile-nickel number density across the layer.

Assume K = K₀·exp(−As/Ts), where Ts is the absolute temperature and As = E/k is the activation energy divided by Boltzmann's constant. At constant heating rate bs, time derivatives are bs·d/dTs, and γ = d(ln K)/dt = As·bs/Ts².

With th = ln(K/K_initial) as a clock, the ratio w = γx²/K obeys dw/d(th) = 1 − (1 + ε)w, where ε = −(dγ/dt)/γ². A comparison function W for w replaces 1 + ε by its final, largest value, aa = 1 + 2kT_f/E, where T_f is the temperature at which the nickel runs out.
-/

open Real

namespace DiffusionLimitedGrowthOfANi

/-- For constant positive Om, Dd and dc, the thickness x = √(Om·Dd·dc·t) satisfies the growth law dx/dt = Om·Dd·dc/(2x) at every time t > 0. -/
theorem sqrt_thickness_satisfies_parabolic_growth_law (t Om Dd dc : ℝ) (ht : 0 < t) (hOm : 0 < Om) (hDd : 0 < Dd) (hdc : 0 < dc) :
    deriv (fun t ↦ √(Om * Dd * dc * t)) t = Om * Dd * dc / (2 * √(Om * Dd * dc * t)) := by
  have hder : HasDerivAt (fun t ↦ √(Om * Dd * dc * t)) _ t :=
    ((hasDerivAt_id' _).const_mul (Om * Dd * dc)).sqrt (by positivity)
  rw [hder.deriv]
  ring

/-- For positive aa and th, the comparison function W = (1 − exp(−aa·th))/aa satisfies dW/d(th) = 1 − aa·W. -/
theorem comparison_function_satisfies_relaxation_equation (th aa : ℝ) (hth : 0 < th) (haa : 0 < aa) :
    deriv (fun th ↦ (1 - exp ((-aa) * th)) / aa) th = 1 - aa * (1 - exp ((-aa) * th)) / aa := by
  have hder : HasDerivAt (fun th ↦ (1 - exp ((-aa) * th)) / aa) _ th :=
    (((hasDerivAt_id' _).const_mul (-aa)).exp.const_sub 1).div_const aa
  rw [hder.deriv]
  field_simp
  ring

end DiffusionLimitedGrowthOfANi
